import Mathlib

/-!
# Error propagation for oxide-precipitate parameters inferred from critical radii in silicon

Spherical oxide precipitates in silicon grow above a critical radius r. With dilute ideal solutes and vacancy–interstitial recombination equilibrium at temperature T, 1/r = As·(ln S−x₀−β·ln Sᵢ), where S and Sᵢ are the oxygen and self-interstitial supersaturations. Here As = kT/(2sv) and x₀ = vw/(kT), with interface energy s, strain energy per precipitate volume w and precipitate volume per oxygen atom v; β counts vacancies absorbed plus interstitials emitted per oxygen atom.

Wafers 1 and 2 are annealed in inert ambient (Sᵢ=1), wafer 3 under oxidation. Y1, Y2, Y3 are their reciprocal critical radii, X1, X2, X3 their values of ln S, and LL is ln Sᵢ for wafer 3. All are positive, with X1≠X2 and Y1≠Y2. Inversion gives As = (Y2−Y1)/(X2−X1), x₀ = X1−Y1/As and β = (X3−X1−(Y3−Y1)/As)/LL. The derivatives below enter first-order error propagation.
-/

open Real

namespace ErrorPropagationForOxidePrecipitateParameters

/-- The derivatives of the slope As with respect to the reciprocal critical radii of the two inert wafers satisfy (Y1·∂As/∂Y1)² + (Y2·∂As/∂Y2)² = As²·(Y1² + Y2²)/(Y2 − Y1)². -/
theorem slope_sum_of_squared_radius_sensitivities (Y1 Y2 X1 X2 As : ℝ) (hY1 : 0 < Y1) (hY2 : 0 < Y2) (hX1 : 0 < X1) (hX2 : 0 < X2)
    (hne : X2 - X1 ≠ 0) (hne1 : (Y2 - Y1) ^ 2 ≠ 0) (eAs : As = (Y2 - Y1) / (X2 - X1)) :
    (Y1 * deriv (fun Y1 ↦ (Y2 - Y1) / (X2 - X1)) Y1) ^ 2 + (Y2 * deriv (fun Y2 ↦ (Y2 - Y1) / (X2 - X1)) Y2) ^ 2 = As ^ 2 * (Y1 ^ 2 + Y2 ^ 2) / (Y2 - Y1) ^ 2 := by
  subst eAs
  have hder1 : HasDerivAt (fun Y1 ↦ (Y2 - Y1) / (X2 - X1)) _ Y1 :=
    ((hasDerivAt_id' _).const_sub Y2).div_const (X2 - X1)
  have hder2 : HasDerivAt (fun Y2 ↦ (Y2 - Y1) / (X2 - X1)) _ Y2 :=
    ((hasDerivAt_id' _).sub_const Y1).div_const (X2 - X1)
  rw [hder1.deriv, hder2.deriv]
  grind

/-- The derivative of the dimensionless strain energy x₀ with respect to the reciprocal critical radius Y1, including the dependence through the slope As, is −Y2/(As·(Y2 − Y1)). -/
theorem strain_parameter_deriv_wrt_reciprocal_radius_1 (Y1 Y2 X1 X2 As : ℝ) (hY1 : 0 < Y1) (hY2 : 0 < Y2) (hX1 : 0 < X1) (hX2 : 0 < X2)
    (hne : X2 - X1 ≠ 0) (hne1 : (Y2 - Y1) / (X2 - X1) ≠ 0) (hne2 : As * (Y2 - Y1) ≠ 0)
    (eAs : As = (Y2 - Y1) / (X2 - X1)) :
    deriv (fun Y1 ↦ X1 - Y1 / ((Y2 - Y1) / (X2 - X1))) Y1 = (-Y2) / (As * (Y2 - Y1)) := by
  subst eAs
  have hder : HasDerivAt (fun Y1 ↦ X1 - Y1 / ((Y2 - Y1) / (X2 - X1))) _ Y1 :=
    ((hasDerivAt_id' _).fun_div (((hasDerivAt_id' _).const_sub Y2).div_const (X2 - X1)) hne1).const_sub X1
  rw [hder.deriv]
  field_simp
  ring

/-- The derivative of the dimensionless strain energy x₀ with respect to the reciprocal critical radius Y2, which enters through the slope As, is Y1/(As·(Y2 − Y1)). -/
theorem strain_parameter_deriv_wrt_reciprocal_radius_2 (Y1 Y2 X1 X2 As : ℝ) (hY1 : 0 < Y1) (hY2 : 0 < Y2) (hX1 : 0 < X1) (hX2 : 0 < X2)
    (hne : X2 - X1 ≠ 0) (hne1 : (Y2 - Y1) / (X2 - X1) ≠ 0) (hne2 : As * (Y2 - Y1) ≠ 0)
    (eAs : As = (Y2 - Y1) / (X2 - X1)) :
    deriv (fun Y2 ↦ X1 - Y1 / ((Y2 - Y1) / (X2 - X1))) Y2 = Y1 / (As * (Y2 - Y1)) := by
  subst eAs
  have hder : HasDerivAt (fun Y2 ↦ X1 - Y1 / ((Y2 - Y1) / (X2 - X1))) _ Y2 :=
    ((hasDerivAt_const _ Y1).fun_div (((hasDerivAt_id' _).sub_const Y1).div_const (X2 - X1)) hne1).const_sub X1
  rw [hder.deriv]
  field_simp
  ring

/-- The derivative of the point-defect exchange number β with respect to the reciprocal critical radius Y1, including the dependence through the slope As, is (Y2 − Y3)/(As·LL·(Y2 − Y1)). -/
theorem exchange_number_deriv_wrt_reciprocal_radius_1 (Y1 Y2 Y3 X1 X2 X3 LL As : ℝ) (hY1 : 0 < Y1) (hY2 : 0 < Y2) (hY3 : 0 < Y3) (hX1 : 0 < X1)
    (hX2 : 0 < X2) (hX3 : 0 < X3) (hLL : 0 < LL) (hne : X2 - X1 ≠ 0)
    (hne1 : (Y2 - Y1) / (X2 - X1) ≠ 0) (hne2 : As * LL * (Y2 - Y1) ≠ 0)
    (eAs : As = (Y2 - Y1) / (X2 - X1)) :
    deriv (fun Y1 ↦ (X3 - X1 - (Y3 - Y1) / ((Y2 - Y1) / (X2 - X1))) / LL) Y1 = (Y2 - Y3) / (As * LL * (Y2 - Y1)) := by
  subst eAs
  have hder : HasDerivAt (fun Y1 ↦ (X3 - X1 - (Y3 - Y1) / ((Y2 - Y1) / (X2 - X1))) / LL) _ Y1 :=
    ((((hasDerivAt_id' _).const_sub Y3).fun_div (((hasDerivAt_id' _).const_sub Y2).div_const (X2 - X1)) hne1).const_sub (X3 - X1)).div_const LL
  rw [hder.deriv]
  field_simp
  ring

/-- The derivative of the point-defect exchange number β with respect to the reciprocal critical radius Y2, which enters through the slope As, is (Y3 − Y1)/(As·LL·(Y2 − Y1)). -/
theorem exchange_number_deriv_wrt_reciprocal_radius_2 (Y1 Y2 Y3 X1 X2 X3 LL As : ℝ) (hY1 : 0 < Y1) (hY2 : 0 < Y2) (hY3 : 0 < Y3) (hX1 : 0 < X1)
    (hX2 : 0 < X2) (hX3 : 0 < X3) (hLL : 0 < LL) (hne : X2 - X1 ≠ 0)
    (hne1 : (Y2 - Y1) / (X2 - X1) ≠ 0) (hne2 : As * LL * (Y2 - Y1) ≠ 0)
    (eAs : As = (Y2 - Y1) / (X2 - X1)) :
    deriv (fun Y2 ↦ (X3 - X1 - (Y3 - Y1) / ((Y2 - Y1) / (X2 - X1))) / LL) Y2 = (Y3 - Y1) / (As * LL * (Y2 - Y1)) := by
  subst eAs
  have hder : HasDerivAt (fun Y2 ↦ (X3 - X1 - (Y3 - Y1) / ((Y2 - Y1) / (X2 - X1))) / LL) _ Y2 :=
    (((hasDerivAt_const _ (Y3 - Y1)).fun_div (((hasDerivAt_id' _).sub_const Y1).div_const (X2 - X1)) hne1).const_sub (X3 - X1)).div_const LL
  rw [hder.deriv]
  field_simp
  ring

/-- The derivative of the point-defect exchange number β with respect to the reciprocal critical radius Y3 of the oxidized wafer is −1/(As·LL). -/
theorem exchange_number_deriv_wrt_reciprocal_radius_3 (Y1 Y2 Y3 X1 X2 X3 LL As : ℝ) (hY1 : 0 < Y1) (hY2 : 0 < Y2) (hY3 : 0 < Y3) (hX1 : 0 < X1)
    (hX2 : 0 < X2) (hX3 : 0 < X3) (hLL : 0 < LL) (hne : X2 - X1 ≠ 0)
    (hne1 : (Y2 - Y1) / (X2 - X1) ≠ 0) (hne2 : As * LL ≠ 0)
    (eAs : As = (Y2 - Y1) / (X2 - X1)) :
    deriv (fun Y3 ↦ (X3 - X1 - (Y3 - Y1) / ((Y2 - Y1) / (X2 - X1))) / LL) Y3 = (-1) / (As * LL) := by
  subst eAs
  have hder : HasDerivAt (fun Y3 ↦ (X3 - X1 - (Y3 - Y1) / ((Y2 - Y1) / (X2 - X1))) / LL) _ Y3 :=
    ((((hasDerivAt_id' _).sub_const Y1).div_const ((Y2 - Y1) / (X2 - X1))).const_sub (X3 - X1)).div_const LL
  rw [hder.deriv]
  field_simp

end ErrorPropagationForOxidePrecipitateParameters
